import Mathlib

/-!
# Broken-bond surface energies of hcp basal and prism faces

In a hexagonal close-packed crystal, each atom has six bonds within its basal layer and three to each adjacent layer. The energy is a sum over these bonds. Atoms next to a cut stay at their bulk positions, and the surviving bonds keep their energies. Breaking a bond costs e1 within a basal layer and e2 between layers.

The lattice constants are a, the distance between neighbours in a basal layer, and c, the repeat distance perpendicular to the layers. Vc is the volume of the primitive cell, which holds two atoms.

The surface energies per unit area are gamW and gamN for the prism face (10-10), made by a cut through the wide or the narrow gap between its atomic planes, and gamD for the prism face (11-20).
-/

open Real

namespace BrokenBondSurfaceEnergiesOfHcp

/-- The rises of an atom's six interlayer bonds perpendicular to the basal layers, c/2 each, add up to a total that, divided by the volume of the primitive cell, equals three broken bonds per basal surface cell of area √3a²/2. -/
theorem mean_crossed_bond_density_eq_basal_cut_density (a c Vc : ℝ) (ha : 0 < a) (hc : 0 < c) (eVc : Vc = √3 * a ^ 2 * c / 2) :
    6 * (c / 2) / Vc = 3 / (√3 * a ^ 2 / 2) := by
  subst eVc
  field_simp
  ring

/-- Per surface cell of area ac, the (10-10) surface energy of the narrow cut exceeds that of the wide cut by the cohesive energy per atom, 3e1 + 3e2, minus the cost per atom, 3e1 + 2e2, of taking the outermost plane of the narrow-cut surface apart into free atoms. -/
theorem termination_energy_difference_eq_plane_removal_gain (a c e1 e2 gamN gamW : ℝ) (ha : 0 < a) (hc : 0 < c) (he1 : 0 < e1) (he2 : 0 < e2)
    (egamN : gamN = 2 * (e1 + e2) / (a * c)) (egamW : gamW = (2 * e1 + e2) / (a * c)) :
    (gamN - gamW) * a * c = 3 * e1 + 3 * e2 - (3 * e1 + 2 * e2) := by
  subst egamW egamN
  field_simp
  ring

/-- The surface energy of the wide-cut (10-10) face, multiplied by the area factor 1/cos(π/6) of a ridged surface made of such faces, equals the surface energy of the flat (11-20) face. No energy is assigned to the edges of the ridges. -/
theorem ridged_wide_cut_energy_eq_flat_11_20_energy (a c e1 e2 gamD gamW : ℝ) (ha : 0 < a) (hc : 0 < c) (he1 : 0 < e1) (he2 : 0 < e2)
    (hne : cos (π / 6) ≠ 0) (egamD : gamD = 2 * (2 * e1 + e2) / (√3 * a * c))
    (egamW : gamW = (2 * e1 + e2) / (a * c)) :
    gamW / cos (π / 6) = gamD := by
  subst egamW egamD
  simp
  ring

end BrokenBondSurfaceEnergiesOfHcp
